import Mathlib

/-!
# Rounding errors in the Newton iteration for a reciprocal

The reciprocal of a divisor D is computed by the Newton step y ↦ y(2 − D y), starting from the seed 48/17 − (32/17)D. The residual of an iterate y is er = 1 − D y. A rounded operation returns its true result times 1 + δ, where δ is its relative rounding error.

With separate roundings, δ is d1 for the product D y, d2 for the subtraction from 2 and d3 for the final product. In the fused form, d1 belongs to 1 − D y and d2 to the update y + y(1 − D y). In the seed, a1 and a2 belong to the stored coefficients 48/17 and 32/17, a3 to the product with D and a4 to the subtraction.

In the derivatives, w multiplies all the relative errors, and w = 0 is exact arithmetic. In residual_at_upper_neighbour_of_one, w is the unit roundoff.
-/

open Real

namespace RoundingErrorsInTheNewtonIteration

/-- In exact arithmetic, one Newton step turns the residual er into er². -/
theorem newton_step_squares_residual (er : ℝ) :
    1 - (1 - er) * (2 - (1 - er)) = er ^ 2 := by
  ring

/-- When the three operations of a Newton step are rounded separately, the first-order change of the new residual is (1 − er)² d1 − (1 − er²)(d2 + d3). -/
theorem first_order_correction_separate_roundings (er d1 d2 d3 : ℝ) :
    deriv (fun w ↦ 1 - (1 - er) * (2 - (1 - er) * (1 + w * d1)) * (1 + w * d2) * (1 + w * d3)) 0 = (1 - er) ^ 2 * d1 - (1 - er ^ 2) * (d2 + d3) := by
  have hder : HasDerivAt (fun w ↦ 1 - (1 - er) * (2 - (1 - er) * (1 + w * d1)) * (1 + w * d2) * (1 + w * d3)) _ 0 :=
    ((((((((hasDerivAt_id' _).mul_const d1).const_add 1).const_mul (1 - er)).const_sub 2).const_mul (1 - er)).fun_mul (((hasDerivAt_id' _).mul_const d2).const_add 1)).fun_mul (((hasDerivAt_id' _).mul_const d3).const_add 1)).const_sub 1
  rw [hder.deriv]
  ring

/-- To first order, rounding the two coefficients, the product and the subtraction in the seed changes its residual by −D times the resulting error of the seed. -/
theorem first_order_seed_residual_correction (D a1 a2 a3 a4 : ℝ) :
    deriv (fun w ↦ 1 - D * (48 / 17 * (1 + w * a1) - 32 / 17 * (1 + w * a2) * D * (1 + w * a3)) * (1 + w * a4)) 0 = (-D) * (48 / 17 * a1 - 32 / 17 * D * (a2 + a3) + (48 / 17 - 32 / 17 * D) * a4) := by
  have hder : HasDerivAt (fun w ↦ 1 - D * (48 / 17 * (1 + w * a1) - 32 / 17 * (1 + w * a2) * D * (1 + w * a3)) * (1 + w * a4)) _ 0 :=
    (((((((hasDerivAt_id' _).mul_const a1).const_add 1).const_mul (48 / 17)).fun_sub ((((((hasDerivAt_id' _).mul_const a2).const_add 1).const_mul (32 / 17)).mul_const D).fun_mul (((hasDerivAt_id' _).mul_const a3).const_add 1))).const_mul D).fun_mul (((hasDerivAt_id' _).mul_const a4).const_add 1)).const_sub 1
  rw [hder.deriv]
  ring

/-- The weight (1 − er)² of the first rounding error and twice the weight 1 − er² of the other two add up to (1 − er)(3 + er). -/
theorem separate_rounding_weights_factored (er : ℝ) :
    (1 - er) ^ 2 + 2 * (1 - er ^ 2) = (1 - er) * (3 + er) := by
  ring

/-- For the divisor 1 − w, the approximate reciprocal 1 + 2w has the residual −w + 2w². -/
theorem residual_at_upper_neighbour_of_one (w : ℝ) :
    1 - (1 - w) * (1 + 2 * w) = (-w) + 2 * w ^ 2 := by
  ring

/-- When a Newton step is computed with two fused multiply-adds, the first-order change of the new residual is −er(1 − er) d1 − (1 − er²) d2. -/
theorem first_order_correction_fused_form (er d1 d2 : ℝ) :
    deriv (fun w ↦ 1 - (1 - er) * (1 + er * (1 + w * d1)) * (1 + w * d2)) 0 = (-er) * (1 - er) * d1 - (1 - er ^ 2) * d2 := by
  have hder : HasDerivAt (fun w ↦ 1 - (1 - er) * (1 + er * (1 + w * d1)) * (1 + w * d2)) _ 0 :=
    (((((((hasDerivAt_id' _).mul_const d1).const_add 1).const_mul er).const_add 1).const_mul (1 - er)).fun_mul (((hasDerivAt_id' _).mul_const d2).const_add 1)).const_sub 1
  rw [hder.deriv]
  ring

/-- The weights er(1 − er) and 1 − er² of the two rounding errors in the fused form add up to 1 + er − 2er². -/
theorem fused_rounding_weights_sum (er : ℝ) :
    er * (1 - er) + (1 - er ^ 2) = 1 + er - 2 * er ^ 2 := by
  ring

end RoundingErrorsInTheNewtonIteration
